import Mathlib

/-!
# Simulated tempering: the logistic acceptance rule and a harmonic solid with defects

Simulated tempering moves a classical system between temperature rungs carrying constant weights. For neighbouring rungs, y = δU − Δg, where δ is the inverse-temperature step, U the potential energy and Δg the weight increment.

A model oxide at inverse temperature b = 1/(k_B T) has ds harmonic coordinates and Ms independent defect sites, each with one ground state and ws excited states at energy x. Up to a constant, its configurational partition function Z gives −ln Z = (ds/2) ln b − Ms ln(1 + ws·exp(−x·b)). The excited fraction is ths = ws·exp(−x·b)/(1 + ws·exp(−x·b)). Us is the mean potential energy and k2s its variance; their formulas enter as hypotheses. Where lam appears, neighbouring rungs have inverse temperatures b and b·exp(lam). All variables except y are positive.
-/

open Real

namespace SimulatedTemperingTheLogisticAcceptanceRule

/-- The logistic acceptance probability a(y) = 1/(1 + exp(y)) satisfies a(y) = exp(−y)·a(−y). -/
theorem logistic_acceptance_satisfies_balance_condition (y : ℝ) :
    1 / (1 + exp y) = exp (-y) / (1 + exp (-y)) := by
  simp only [Real.exp_add, Real.exp_sub, Real.exp_neg]
  field_simp
  ring

/-- The derivative of the model's −ln Z with respect to the inverse temperature b is the mean potential energy Us = ds/(2b) + Ms·x·ths. -/
theorem deriv_neg_log_partition_eq_mean_energy (b x ws ds Ms ths Us : ℝ) (hb : 0 < b) (hx : 0 < x) (hws : 0 < ws) (hds : 0 < ds)
    (hMs : 0 < Ms) (eths : ths = ws * exp ((-x) * b) / (1 + ws * exp ((-x) * b)))
    (eUs : Us = ds / (2 * b) + Ms * x * ths) :
    deriv (fun b ↦ ds / 2 * log b - Ms * log (1 + ws * exp ((-x) * b))) b = Us := by
  subst eUs eths
  have hder : HasDerivAt (fun b ↦ ds / 2 * log b - Ms * log (1 + ws * exp ((-x) * b))) _ b :=
    (((hasDerivAt_id' _).log (by positivity)).const_mul (ds / 2)).fun_sub ((((((hasDerivAt_id' _).const_mul (-x)).exp.const_mul ws).const_add 1).log (by positivity)).const_mul Ms)
  rw [hder.deriv]
  ring

/-- The derivative of the model's mean potential energy with respect to the inverse temperature b is −k2s, where k2s = ds/(2b²) + Ms·x²·ths·(1 − ths). -/
theorem deriv_mean_energy_eq_neg_variance (b x ws ds Ms ths k2s : ℝ) (hb : 0 < b) (hx : 0 < x) (hws : 0 < ws) (hds : 0 < ds)
    (hMs : 0 < Ms) (eths : ths = ws * exp ((-x) * b) / (1 + ws * exp ((-x) * b)))
    (ek2s : k2s = ds / (2 * b ^ 2) + Ms * x ^ 2 * ths * (1 - ths)) :
    deriv (fun b ↦ ds / (2 * b) + Ms * x * (ws * exp ((-x) * b) / (1 + ws * exp ((-x) * b)))) b = -k2s := by
  subst ek2s eths
  have hder : HasDerivAt (fun b ↦ ds / (2 * b) + Ms * x * (ws * exp ((-x) * b) / (1 + ws * exp ((-x) * b)))) _ b :=
    ((hasDerivAt_const _ ds).fun_div ((hasDerivAt_id' _).const_mul 2) (by positivity)).fun_add (((((hasDerivAt_id' _).const_mul (-x)).exp.const_mul ws).fun_div ((((hasDerivAt_id' _).const_mul (-x)).exp.const_mul ws).const_add 1) (by positivity)).const_mul (Ms * x))
  rw [hder.deriv]
  field_simp
  ring

/-- Without defect sites, the one-sided weight increment, defined as the step b·exp(lam) − b times the hotter rung's mean potential energy ds/(2b), equals (ds/2)·(exp(lam) − 1). -/
theorem harmonic_one_sided_weight_increment (b ds lam : ℝ) (hb : 0 < b) (hds : 0 < ds) (hlam : 0 < lam) :
    (b * exp lam - b) * ds / (2 * b) = ds / 2 * (exp lam - 1) := by
  field_simp

end SimulatedTemperingTheLogisticAcceptanceRule
